import Mathlib

/-!
# EUV absorption of a tin-oxo film that loses its ligands and shrinks

A tin-oxo cage film under normally incident EUV light obeys the Beer–Lambert law with fixed atomic cross sections. Ligands leave, cores stay, nothing is taken up, and the film shrinks along its normal. Here fs is the ligands' share of the initial absorption, xs the fraction of ligands lost, ss the fractional thickness loss and ts the initial optical depth. The mean absorption coefficient relative to its initial value is (1 − fs·xs)/(1 − ss).

A layer is labelled by y, the fraction of cores above it. Its scaled dose u is the constant ligand removal cross section times the photon fluence received; Us is the scaled incident dose. Ligands survive with probability exp(−u), and ∂u/∂y = −ts·((1 − fs)·u + fs·(1 − exp(−u))). At large dose, exp(−u) is dropped, leaving a linear equation.
-/

open Real

namespace EuvAbsorptionOfATinOxo

/-- For positive fs, xs and ss with ss ≠ 1, the absorption coefficient ratio (1 − fs·xs)/(1 − ss) equals 1 plus the relative change (ss − fs·xs)/(1 − ss). -/
theorem absorption_coefficient_ratio_eq_one_add_relative_change (fs ss xs : ℝ) (hfs : 0 < fs) (hss : 0 < ss) (hxs : 0 < xs) (hne : 1 - ss ≠ 0) :
    (1 - fs * xs) / (1 - ss) = 1 + (ss - fs * xs) / (1 - ss) := by
  field_simp
  ring

/-- For positive y, ts, Us and fs with fs ≠ 1, the dose profile u(y) = (Us + fs/(1 − fs))·exp(−(1 − fs)·ts·y) − fs/(1 − fs) satisfies the linear large-dose equation ∂u/∂y = −ts·((1 − fs)·u + fs). -/
theorem large_dose_profile_solves_linear_dose_equation (y ts Us fs : ℝ) (hy : 0 < y) (hts : 0 < ts) (hUs : 0 < Us) (hfs : 0 < fs)
    (hne : 1 - fs ≠ 0) :
    deriv (fun y ↦ (Us + fs / (1 - fs)) * exp ((-(1 - fs)) * ts * y) - fs / (1 - fs)) y = (-ts) * ((1 - fs) * ((Us + fs / (1 - fs)) * exp ((-(1 - fs)) * ts * y) - fs / (1 - fs)) + fs) := by
  have hder : HasDerivAt (fun y ↦ (Us + fs / (1 - fs)) * exp ((-(1 - fs)) * ts * y) - fs / (1 - fs)) _ y :=
    (((hasDerivAt_id' _).const_mul ((-(1 - fs)) * ts)).exp.const_mul (Us + fs / (1 - fs))).sub_const (fs / (1 - fs))
  rw [hder.deriv]
  field_simp
  ring

end EuvAbsorptionOfATinOxo
